import Mathlib

/-!
# Exponents in the law of the deepest point of a Brownian path

An atom diffuses along the depth axis of a solid, treated as an unbounded line, with constant diffusion coefficient D. Its displacement into the solid after time t is x, and m is a level of displacement. Without drift, x has density p(x,t) = exp(−x²/(4Dt))/√(4πDt). By reflection, paths that reach m and end at x < m have density p(2m−x,t). The ratio p(2m−x,t)/p(x,t) is therefore the probability of having reached m, given the end point x. A constant drift velocity −v, with speed v towards the surface, multiplies the weight of a path by exp(−vx/(2D) − v²t/(4D)). The theorems are algebraic identities for the resulting exponents, stated for positive m, x, t, D and v.
-/

open Real

namespace ExponentsInTheLawOfThe

/-- The quantity ((2m−x)² − x²)/(4Dt), which is minus the exponent of the ratio p(2m−x,t)/p(x,t), equals m(m−x)/(Dt). -/
theorem bridge_exponent_simplification (m x t D : ℝ) (hm : 0 < m) (hx : 0 < x) (ht : 0 < t) (hD : 0 < D) :
    ((2 * m - x) ^ 2 - x ^ 2) / (4 * D * t) = m * (m - x) / (D * t) := by
  ring

/-- The exponent of the reflected density p(2m−x,t) plus that of the drift weight equals −(x−2m+vt)²/(4Dt) − vm/D: the exponent of a Gaussian in x centred at 2m−vt, plus a term independent of x. -/
theorem reflected_exponent_with_drift_completed_square (m x t D v : ℝ) (hm : 0 < m) (hx : 0 < x) (ht : 0 < t) (hD : 0 < D) (hv : 0 < v) :
    (-(2 * m - x) ^ 2) / (4 * D * t) - v * x / (2 * D) - v ^ 2 * t / (4 * D) = (-(x - 2 * m + v * t) ^ 2) / (4 * D * t) - v * m / D := by
  field_simp
  ring

end ExponentsInTheLawOfThe
